import Mathlib

/-!
# Strain energy and valley splitting in a (001) silicon film

A (001) silicon film is under equal tensile strain s along the in-plane cubic axes x and y. It has no shear strain, and its vertical stress is zero, so the strain along the normal z is −2·cb·s/ca. Here ca and cb are the elastic constants C₁₁ and C₁₂.

The conduction band has two Δ₂ valleys on the ±z axes and four Δ₄ valleys on the ±x and ±y axes. Their energy shifts under strain are v2 and v4. Each shift is xd·trs plus xu times the strain along the valley's axis, where trs is the trace of the strain and xd and xu are the deformation potentials Ξ_d and Ξ_u.

For one valley and one wave-vector component q, measured from the unstrained minimum, the energy shift is modelled as d1·s + g1·s·q + a1·q²/2. Here d1 is the shift per strain at q = 0, g1 the coefficient of s·q, and a1 the band curvature in q.
-/

open Real

namespace StrainEnergyAndValleySplittingIn

/-- With the vertical strain at −2·C₁₂·s/C₁₁, the elastic energy density of the film is (C₁₁ − C₁₂)(C₁₁ + 2C₁₂)/C₁₁ times the square of the in-plane strain s. -/
theorem elastic_energy_density_of_biaxial_film (ca cb s : ℝ) (hca : 0 < ca) (hcb : 0 < cb) (hs : 0 < s) :
    ca * (2 * s ^ 2 + ((-2) * cb * s / ca) ^ 2) / 2 + cb * (s ^ 2 + 2 * s * ((-2) * cb * s / ca)) = (ca - cb) * (ca + 2 * cb) / ca * s ^ 2 := by
  field_simp
  ring

/-- At q = −g1·s/a1, the modelled energy shift of the valley equals the linear term d1·s minus g1²·s²/(2·a1), which is quadratic in the strain. -/
theorem valley_energy_shift_at_displaced_wave_vector (s g1 d1 a1 : ℝ) (hs : 0 < s) (ha1 : 0 < a1) :
    d1 * s + g1 * s * ((-g1) * s / a1) + a1 * ((-g1) * s / a1) ^ 2 / 2 = d1 * s - g1 ^ 2 * s ^ 2 / (2 * a1) := by
  field_simp
  ring

/-- The shift of the Δ₂ valleys minus that of the Δ₄ valleys is −Ξ_u·(1 + 2C₁₂/C₁₁)·s. -/
theorem valley_splitting_under_biaxial_strain (ca cb s xu xd trs v2 v4 : ℝ) (hca : 0 < ca) (hcb : 0 < cb) (hs : 0 < s) (hxu : 0 < xu)
    (hxd : 0 < xd) (etrs : trs = 2 * s - 2 * cb * s / ca)
    (ev2 : v2 = xd * trs + xu * ((-2) * cb * s / ca)) (ev4 : v4 = xd * trs + xu * s) :
    v2 - v4 = (-xu) * (1 + 2 * cb / ca) * s := by
  subst ev4 ev2 etrs
  ring

/-- The mean energy shift of the six valleys is (Ξ_d + Ξ_u/3)·2s·(1 − C₁₂/C₁₁). -/
theorem mean_shift_of_six_valleys (ca cb s xu xd trs v2 v4 : ℝ) (hca : 0 < ca) (hcb : 0 < cb) (hs : 0 < s) (hxu : 0 < xu)
    (hxd : 0 < xd) (etrs : trs = 2 * s - 2 * cb * s / ca)
    (ev2 : v2 = xd * trs + xu * ((-2) * cb * s / ca)) (ev4 : v4 = xd * trs + xu * s) :
    (2 * v2 + 4 * v4) / 6 = (xd + xu / 3) * 2 * s * (1 - cb / ca) := by
  subst ev4 ev2 etrs
  ring

/-- Relative to the mean shift of the six valleys, the Δ₂ valleys shift by two thirds of the splitting v2 − v4. -/
theorem delta2_shift_relative_to_mean (ca cb s xu xd trs v2 v4 : ℝ) (hca : 0 < ca) (hcb : 0 < cb) (hs : 0 < s) (hxu : 0 < xu)
    (hxd : 0 < xd) (etrs : trs = 2 * s - 2 * cb * s / ca)
    (ev2 : v2 = xd * trs + xu * ((-2) * cb * s / ca)) (ev4 : v4 = xd * trs + xu * s) :
    v2 - (2 * v2 + 4 * v4) / 6 = 2 * (v2 - v4) / 3 := by
  subst ev4 ev2 etrs
  ring

/-- Relative to the mean shift of the six valleys, the Δ₄ valleys shift by minus one third of the splitting v2 − v4. -/
theorem delta4_shift_relative_to_mean (ca cb s xu xd trs v2 v4 : ℝ) (hca : 0 < ca) (hcb : 0 < cb) (hs : 0 < s) (hxu : 0 < xu)
    (hxd : 0 < xd) (etrs : trs = 2 * s - 2 * cb * s / ca)
    (ev2 : v2 = xd * trs + xu * ((-2) * cb * s / ca)) (ev4 : v4 = xd * trs + xu * s) :
    v4 - (2 * v2 + 4 * v4) / 6 = (-(v2 - v4)) / 3 := by
  subst ev4 ev2 etrs
  ring

end StrainEnergyAndValleySplittingIn
